import Mathlib

/-!
# Autocatalytic threshold in oxide deposition from a metal alkoxide

A metal alkoxide M(OR)ₘ is hydrolysed to oxide in a perfectly stirred, isothermal reactor with constant volume and flow, residence time th, and a dry feed of alkoxide concentration c. With alkoxide and water number concentrations A and x, the hydrolysis rate is b·A·x, where b is the rate constant. A fraction φ of the released alcohol dehydrates at once, so the net water yield per event is q = m(φ − 1/2). No other reaction consumes alkoxide or water. The parameters q, b, c and th are positive.

The reactor starts with a water seed such that q·A + x = q·c. The balances preserve this sum, so A = c − x/q and dx/dt = −x/th + q·b·(c − x/q)·x. The threshold parameter is Ls = q·b·c·th, and vinf = (Ls − 1)/(b·th) is the steady water concentration when Ls > 1.
-/

open Real

namespace AutocatalyticThresholdInOxideDepositionFrom

/-- The derivative of the net water production rate −x/th + q·b·(c − x/q)·x with respect to the water concentration x, taken at x = 0, equals (Ls − 1)/th. -/
theorem water_balance_slope_at_zero_water (q b c th Ls : ℝ) (hq : 0 < q) (hb : 0 < b) (hc : 0 < c) (hth : 0 < th)
    (eLs : Ls = q * b * c * th) :
    deriv (fun x ↦ (-x) / th + q * b * (c - x / q) * x) 0 = (Ls - 1) / th := by
  subst eLs
  have hder : HasDerivAt (fun x ↦ (-x) / th + q * b * (c - x / q) * x) _ 0 :=
    ((hasDerivAt_id' _).fun_neg.div_const th).fun_add (((((hasDerivAt_id' _).div_const q).const_sub c).const_mul (q * b)).fun_mul (hasDerivAt_id' _))
  rw [hder.deriv]
  field_simp
  ring

/-- At the water concentration vinf, the alkoxide concentration c − vinf/q equals 1/(q·b·th), which does not depend on the feed concentration c. -/
theorem steady_alkoxide_level_independent_of_feed (q b c th Ls vinf : ℝ) (hq : 0 < q) (hb : 0 < b) (hc : 0 < c) (hth : 0 < th)
    (eLs : Ls = q * b * c * th) (evinf : vinf = (Ls - 1) / (b * th)) :
    c - vinf / q = 1 / (q * b * th) := by
  subst evinf eLs
  field_simp
  ring

end AutocatalyticThresholdInOxideDepositionFrom
